import Mathlib

/-!
# Surface-to-volume ratio and mean diameters of supported metal particles

A supported catalyst carries metal particles that are all spheres or all hemispheres. The diameter of a hemisphere is that of its flat base. For a single hemisphere of diameter d, the curved surface has the area π d²/2, the base π d²/4, and the volume is π d³/12.

A sample has three size classes, with n1, n2 and n3 particles of diameters d1, d2 and d3. All these quantities are positive. Its number mean diameter is Σ nᵢdᵢ / Σ nᵢ, and its volume-to-surface mean diameter is Σ nᵢdᵢ³ / Σ nᵢdᵢ², with sums over the three classes. The volume-to-surface mean minus the number mean, written over the common denominator (Σ nᵢ)(Σ nᵢdᵢ²), has the numerator (Σ nᵢ)(Σ nᵢdᵢ³) − (Σ nᵢdᵢ)(Σ nᵢdᵢ²).
-/

open Real

namespace SurfaceToVolumeRatioAndMean

/-- For a hemisphere of diameter d, the area of the curved surface and the flat base together, divided by the volume, is 9/d. -/
theorem hemisphere_total_area_div_volume (d : ℝ) (hd : 0 < d) :
    (π * d ^ 2 / 2 + π * d ^ 2 / 4) / (π * d ^ 3 / 12) = 9 / d := by
  field_simp
  ring

/-- For three size classes, the numerator of the difference between the volume-to-surface mean diameter and the number mean diameter equals the sum of nᵢnⱼ(dᵢ + dⱼ)(dᵢ − dⱼ)² over the three pairs of classes. -/
theorem mean_diameter_difference_numerator_eq_pair_sum (n1 n2 n3 d1 d2 d3 : ℝ) (hn1 : 0 < n1) (hn2 : 0 < n2) (hn3 : 0 < n3) (hd1 : 0 < d1)
    (hd2 : 0 < d2) (hd3 : 0 < d3) :
    (n1 + n2 + n3) * (n1 * d1 ^ 3 + n2 * d2 ^ 3 + n3 * d3 ^ 3) - (n1 * d1 + n2 * d2 + n3 * d3) * (n1 * d1 ^ 2 + n2 * d2 ^ 2 + n3 * d3 ^ 2) = n1 * n2 * (d1 + d2) * (d1 - d2) ^ 2 + n1 * n3 * (d1 + d3) * (d1 - d3) ^ 2 + n2 * n3 * (d2 + d3) * (d2 - d3) ^ 2 := by
  ring

end SurfaceToVolumeRatioAndMean
